import Mathlib

/-!
# Uniform etching of a cosine ripple: profile and late smoothing

A solid with a cosine surface of amplitude A and wavenumber k is etched uniformly: everything within distance D of the initial surface is removed. The etched surface is the lower envelope of circles of radius D centred on the initial surface. Here a = Ak is the largest initial slope, d = kD the scaled etch depth, and th the phase of a circle's centre. With w = √(1+a²sin²(th)), the envelope has lateral coordinate X = th − d·a·sin(th)/w and height Y = a·cos(th) − d/w, in units of 1/k.

The peak-to-valley height, multiplied by k, is the minimum of a(1+cos(th)) + d − √(d²−th²) over 0 ≤ th ≤ min(d,π). For deep etching (d ≫ π, ad ≫ 1), the phase offset from the valley, x = π − th, is small, and this height function is approximately ax²/2 + (π−x)²/(2d).
-/

open Real

namespace UniformEtchingOfACosineRipple

/-- For positive th, a and d, the derivative of the envelope's lateral coordinate X with respect to the phase th is 1 − d·a·cos(th)/w³. -/
theorem envelope_lateral_coordinate_derivative (th a d : ℝ) (hth : 0 < th) (ha : 0 < a) (hd : 0 < d)
    (hne : √(1 + a ^ 2 * (sin th) ^ 2) ≠ 0) (hne1 : (√(1 + a ^ 2 * (sin th) ^ 2)) ^ 3 ≠ 0) :
    deriv (fun th ↦ th - d * a * sin th / √(1 + a ^ 2 * (sin th) ^ 2)) th = 1 - d * a * cos th / (√(1 + a ^ 2 * (sin th) ^ 2)) ^ 3 := by
  have hder : HasDerivAt (fun th ↦ th - d * a * sin th / √(1 + a ^ 2 * (sin th) ^ 2)) _ th :=
    (hasDerivAt_id' _).fun_sub (((hasDerivAt_id' _).sin.const_mul (d * a)).fun_div (((((hasDerivAt_id' _).sin.fun_pow 2).const_mul (a ^ 2)).const_add 1).sqrt (by positivity)) hne)
  rw [hder.deriv]
  field_simp
  rw [Real.sq_sqrt (by positivity)]
  ring

/-- For positive th, a and d, the derivative of the envelope's height Y with respect to the phase th is −a·sin(th) times the factor 1 − d·a·cos(th)/w³. -/
theorem envelope_height_derivative (th a d : ℝ) (hth : 0 < th) (ha : 0 < a) (hd : 0 < d)
    (hne : √(1 + a ^ 2 * (sin th) ^ 2) ≠ 0) (hne1 : (√(1 + a ^ 2 * (sin th) ^ 2)) ^ 3 ≠ 0) :
    deriv (fun th ↦ a * cos th - d / √(1 + a ^ 2 * (sin th) ^ 2)) th = (-a) * sin th * (1 - d * a * cos th / (√(1 + a ^ 2 * (sin th) ^ 2)) ^ 3) := by
  have hder : HasDerivAt (fun th ↦ a * cos th - d / √(1 + a ^ 2 * (sin th) ^ 2)) _ th :=
    ((hasDerivAt_id' _).cos.const_mul a).fun_sub ((hasDerivAt_const _ d).fun_div (((((hasDerivAt_id' _).sin.fun_pow 2).const_mul (a ^ 2)).const_add 1).sqrt (by positivity)) hne)
  rw [hder.deriv]
  ring

/-- For positive a and d, the deep-etch approximation ax²/2 + (π−x)²/(2d) of the height function has zero derivative with respect to x at x = π/(1+ad). -/
theorem deep_etch_height_function_stationary (a d : ℝ) (ha : 0 < a) (hd : 0 < d) :
    deriv (fun x ↦ a * x ^ 2 / 2 + (π - x) ^ 2 / (2 * d)) (π / (1 + a * d)) + 1 = 1 := by
  have hder : HasDerivAt (fun x ↦ a * x ^ 2 / 2 + (π - x) ^ 2 / (2 * d)) _ (π / (1 + a * d)) :=
    ((((hasDerivAt_id' _).fun_pow 2).const_mul a).div_const 2).fun_add ((((hasDerivAt_id' _).const_sub π).fun_pow 2).div_const (2 * d))
  rw [hder.deriv]
  field_simp
  ring

/-- For positive a and d, the deep-etch approximation ax²/2 + (π−x)²/(2d) takes the value π²/(2(d+1/a)) at x = π/(1+ad). -/
theorem deep_etch_height_function_stationary_value (a d : ℝ) (ha : 0 < a) (hd : 0 < d) :
    a * (π / (1 + a * d)) ^ 2 / 2 + (π - π / (1 + a * d)) ^ 2 / (2 * d) = π ^ 2 / (2 * (d + 1 / a)) := by
  field_simp
  ring

end UniformEtchingOfACosineRipple
